import Mathlib

/-!
# Apparent Preston exponents of threshold and offset polishing laws

In chemical-mechanical polishing, Preston's law sets the removal rate (thickness per unit time) equal to k·P·V, where P is the polishing pressure, V the relative speed of pad and wafer, and k a coefficient with the unit of an inverse pressure. Two modified laws are considered. The threshold law has the rate k·V·(P − T) above the threshold pressure T. The offset law has the rate k·P·V + R0, where R0 is a chemical removal rate independent of pressure and speed. All these quantities are positive, and k, T and R0 are constants. The apparent pressure exponent is the slope of the logarithm of the rate against ln P at fixed V. It is written nT = P/(P − T) for the threshold law and nO = k·P·V/(k·P·V + R0) for the offset law.
-/

open Real

namespace ApparentPrestonExponentsOfThresholdAnd

/-- For the threshold law, P times the pressure derivative of the logarithm of the removal rate equals P/(P − T). -/
theorem threshold_law_pressure_exponent (k V P T nT : ℝ) (hk : 0 < k) (hV : 0 < V) (hP : 0 < P) (hT : 0 < T) (hne : P - T ≠ 0)
    (enT : nT = P / (P - T)) :
    P * deriv (fun P ↦ log (k * V * (P - T))) P = nT := by
  subst enT
  have hder : HasDerivAt (fun P ↦ log (k * V * (P - T))) _ P :=
    (((hasDerivAt_id' _).sub_const T).const_mul (k * V)).log (by positivity)
  rw [hder.deriv]
  field_simp

/-- For the offset law, P times the pressure derivative of the logarithm of the removal rate equals k·P·V/(k·P·V + R0). -/
theorem offset_law_pressure_exponent (k V R0 P nO : ℝ) (hk : 0 < k) (hV : 0 < V) (hR0 : 0 < R0) (hP : 0 < P)
    (enO : nO = k * P * V / (k * P * V + R0)) :
    P * deriv (fun P ↦ log (k * P * V + R0)) P = nO := by
  subst enO
  have hder : HasDerivAt (fun P ↦ log (k * P * V + R0)) _ P :=
    ((((hasDerivAt_id' _).const_mul k).mul_const V).add_const R0).log (by positivity)
  rw [hder.deriv]
  ring

/-- The pressure exponent nT of the threshold law satisfies the logistic equation P · dnT/dP = nT·(1 − nT). -/
theorem threshold_exponent_logistic_equation (P T nT : ℝ) (hP : 0 < P) (hT : 0 < T) (hne : P - T ≠ 0) (enT : nT = P / (P - T)) :
    P * deriv (fun P ↦ P / (P - T)) P = nT * (1 - nT) := by
  subst enT
  have hder : HasDerivAt (fun P ↦ P / (P - T)) _ P :=
    (hasDerivAt_id' _).fun_div ((hasDerivAt_id' _).sub_const T) hne
  rw [hder.deriv]
  field_simp

/-- The pressure exponent nO of the offset law satisfies the logistic equation P · dnO/dP = nO·(1 − nO), with the speed held fixed. -/
theorem offset_exponent_logistic_equation (k V R0 P nO : ℝ) (hk : 0 < k) (hV : 0 < V) (hR0 : 0 < R0) (hP : 0 < P)
    (enO : nO = k * P * V / (k * P * V + R0)) :
    P * deriv (fun P ↦ k * P * V / (k * P * V + R0)) P = nO * (1 - nO) := by
  subst enO
  have hder : HasDerivAt (fun P ↦ k * P * V / (k * P * V + R0)) _ P :=
    (((hasDerivAt_id' _).const_mul k).mul_const V).fun_div ((((hasDerivAt_id' _).const_mul k).mul_const V).add_const R0) (by positivity)
  rw [hder.deriv]
  field_simp

/-- For the offset law, the speed exponent at fixed pressure, V times the speed derivative of the logarithm of the removal rate, equals the pressure exponent nO. -/
theorem offset_law_speed_exponent_eq_pressure_exponent (k V R0 P nO : ℝ) (hk : 0 < k) (hV : 0 < V) (hR0 : 0 < R0) (hP : 0 < P)
    (enO : nO = k * P * V / (k * P * V + R0)) :
    V * deriv (fun V ↦ log (k * P * V + R0)) V = nO := by
  subst enO
  have hder : HasDerivAt (fun V ↦ log (k * P * V + R0)) _ V :=
    (((hasDerivAt_id' _).const_mul (k * P)).add_const R0).log (by positivity)
  rw [hder.deriv]
  ring

end ApparentPrestonExponentsOfThresholdAnd
